import Mathlib

/-!
# Delay penalty of an inverter chain with a non-optimal number of stages

An inverter of size x has input capacitance x·Cu, resistance Ru/x and parasitic capacitance q·x·Cu, and drives a capacitance Cx. Its delay is modelled as kap times resistance times total output capacitance. Chain delays are in units of kap·Ru·Cu, so q is the parasitic delay per stage. Each stage drives only the next, and delays add. A stage's effort is its load divided by its input capacitance. L is the logarithm of the chain's fixed load-to-input capacitance ratio; y2 and y3 are the logarithmic sizes of stages 2 and 3 relative to the first. With equal efforts, m stages (m treated as real) have delay m(exp(L/m)+q). The optimum effort ρ = exp(lam) solves ρ(ln ρ − 1) = q, and s is m divided by the optimum stage number L/lam. The penalty factor is the equal-effort delay divided by its value at s = 1.
-/

open Real

namespace DelayPenaltyOfAnInverterChain

/-- The delay of an inverter of size x driving Cx equals the delay constant τ = kap·Ru·Cu times the sum of the stage effort Cx/(x·Cu) and the parasitic delay q. -/
theorem stage_delay_eq_tau_mul_effort_add_parasitic (q x kap Ru Cu Cx : ℝ) (hq : 0 < q) (hx : 0 < x) (hkap : 0 < kap) (hRu : 0 < Ru)
    (hCu : 0 < Cu) (hCx : 0 < Cx) :
    kap * (Ru / x) * (Cx + q * x * Cu) = kap * Ru * Cu * (Cx / (x * Cu) + q) := by
  field_simp

/-- The left side x(ln x − 1) of the equation for the optimum effort has slope ln x. Here x stands for a positive stage effort, not a size. -/
theorem deriv_optimum_effort_equation_lhs (x : ℝ) (hx : 0 < x) :
    deriv (fun x ↦ x * (log x - 1)) x = log x := by
  have hder : HasDerivAt (fun x ↦ x * (log x - 1)) _ x :=
    (hasDerivAt_id' _).fun_mul (((hasDerivAt_id' _).log (by positivity)).sub_const 1)
  rw [hder.deriv]
  field_simp
  ring

/-- In a three-stage chain, the derivative of the delay with respect to y2 is the effort of stage 1, exp(y2), minus the effort of stage 2, exp(y3 − y2). -/
theorem deriv_three_stage_delay_second_log_size (L q y2 y3 : ℝ) (hL : 0 < L) (hq : 0 < q) :
    deriv (fun y2 ↦ 3 * q + exp y2 + exp (y3 - y2) + exp (L - y3)) y2 = exp y2 - exp (y3 - y2) := by
  have hder : HasDerivAt (fun y2 ↦ 3 * q + exp y2 + exp (y3 - y2) + exp (L - y3)) _ y2 :=
    (((hasDerivAt_id' _).exp.const_add (3 * q)).fun_add ((hasDerivAt_id' _).const_sub y3).exp).add_const (exp (L - y3))
  rw [hder.deriv]
  ring

/-- In a three-stage chain, the derivative of the delay with respect to y3 is the effort of stage 2, exp(y3 − y2), minus the effort of stage 3, exp(L − y3). -/
theorem deriv_three_stage_delay_third_log_size (L q y2 y3 : ℝ) (hL : 0 < L) (hq : 0 < q) :
    deriv (fun y3 ↦ 3 * q + exp y2 + exp (y3 - y2) + exp (L - y3)) y3 = exp (y3 - y2) - exp (L - y3) := by
  have hder : HasDerivAt (fun y3 ↦ 3 * q + exp y2 + exp (y3 - y2) + exp (L - y3)) _ y3 :=
    (((hasDerivAt_id' _).sub_const y2).exp.const_add (3 * q + exp y2)).fun_add ((hasDerivAt_id' _).const_sub L).exp
  rw [hder.deriv]
  ring

/-- The derivative of the equal-effort delay with respect to the stage number m is q − f(ln f − 1), where f = exp(L/m) is the stage effort. -/
theorem deriv_equal_effort_delay_stage_number (m L q : ℝ) (hm : 0 < m) (hL : 0 < L) (hq : 0 < q) :
    deriv (fun m ↦ m * (exp (L / m) + q)) m = q - exp (L / m) * (L / m - 1) := by
  have hder : HasDerivAt (fun m ↦ m * (exp (L / m) + q)) _ m :=
    (hasDerivAt_id' _).fun_mul (((hasDerivAt_const _ L).fun_div (hasDerivAt_id' _) (by positivity)).exp.add_const q)
  rw [hder.deriv]
  field_simp
  ring

/-- The equal-effort delay with s·L/lam stages, divided by that with L/lam stages, is s(exp(lam/s) + q)/(exp(lam) + q), which does not contain L. -/
theorem penalty_factor_independent_of_load (s L q lam : ℝ) (hs : 0 < s) (hL : 0 < L) (hq : 0 < q) (hlam : 0 < lam) :
    s * L / lam * (exp (L / (s * L / lam)) + q) / (L / lam * (exp (L / (L / lam)) + q)) = s * (exp (lam / s) + q) / (exp lam + q) := by
  field_simp

/-- For lam = 1, where the parasitic delay q = exp(lam)(lam − 1) is zero, the penalty factor reduces to s·exp(1/s − 1). -/
theorem penalty_factor_at_zero_parasitic_delay (s : ℝ) (hs : 0 < s) :
    s * (exp (1 / s) + exp 1 * (1 - 1)) / (1 * exp 1) = s * exp (1 / s - 1) := by
  simp only [Real.exp_add, Real.exp_sub, Real.exp_neg]
  field_simp
  ring

/-- The penalty factor, with its denominator exp(lam) + q written as lam·exp(lam), has the derivative (exp(lam/s)(1 − lam/s) + q)/(lam·exp(lam)) with respect to s. -/
theorem deriv_penalty_factor (s q lam : ℝ) (hs : 0 < s) (hq : 0 < q) (hlam : 0 < lam) :
    deriv (fun s ↦ s * (exp (lam / s) + q) / (lam * exp lam)) s = (exp (lam / s) * (1 - lam / s) + q) / (lam * exp lam) := by
  have hder : HasDerivAt (fun s ↦ s * (exp (lam / s) + q) / (lam * exp lam)) _ s :=
    ((hasDerivAt_id' _).fun_mul (((hasDerivAt_const _ lam).fun_div (hasDerivAt_id' _) (by positivity)).exp.add_const q)).div_const (lam * exp lam)
  rw [hder.deriv]
  field_simp
  ring

/-- With q = exp(lam)(lam − 1), the derivative of the penalty factor with respect to s vanishes at s = 1, stated as 1 plus this derivative being equal to 1. -/
theorem penalty_factor_stationary_at_optimum_stage_number (lam : ℝ) (hlam : 0 < lam) :
    1 + deriv (fun s ↦ s * (exp (lam / s) + exp lam * (lam - 1)) / (lam * exp lam)) 1 = 1 := by
  have hder : HasDerivAt (fun s ↦ s * (exp (lam / s) + exp lam * (lam - 1)) / (lam * exp lam)) _ 1 :=
    ((hasDerivAt_id' _).fun_mul (((hasDerivAt_const _ lam).fun_div (hasDerivAt_id' _) (by positivity)).exp.add_const (exp lam * (lam - 1)))).div_const (lam * exp lam)
  rw [hder.deriv]
  ring

end DelayPenaltyOfAnInverterChain
